import Mathlib

/-!
# Electron leakage profile and ambipolar diffusion at the anode of a p-i-n diode

A p-i-n diode carries a steady one-dimensional current. Electrons from its neutral electron–hole plasma leak into the anode layer, where, at low injection, they diffuse and recombine. Here wx is the thickness of this layer, Lx is the electron diffusion length in it, and s is the depth from the junction into the anode. The electron density vanishes at the ohmic contact s = wx. Its profile, divided by its value at the junction, is taken as sinh((wx − s)/Lx) / sinh(wx/Lx).

In the plasma, electrons and holes have equal densities and move by drift and diffusion. Their mobilities are un and up, and vt is the thermal voltage k_B·T/q, with temperature T and elementary charge q. The Einstein relations give the electron and hole diffusion constants vt·un and vt·up. The parameters wx, Lx, un, up and vt are positive.
-/

open Real

namespace ElectronLeakageProfileAndAmbipolarDiffusion

/-- The normalized electron density profile in the anode has derivative −1/(Lx·tanh(wx/Lx)) with respect to the depth s at the junction, s = 0. -/
theorem anode_electron_profile_slope_at_junction (Lx wx : ℝ) (hLx : 0 < Lx) (hwx : 0 < wx) :
    deriv (fun s ↦ sinh ((wx - s) / Lx) / sinh (wx / Lx)) 0 = (-1) / (Lx * tanh (wx / Lx)) := by
  have hder : HasDerivAt (fun s ↦ sinh ((wx - s) / Lx) / sinh (wx / Lx)) _ 0 :=
    (((hasDerivAt_id' _).const_sub wx).div_const Lx).sinh.div_const (sinh (wx / Lx))
  rw [hder.deriv]
  simp only [Real.sinh_eq, Real.cosh_eq, Real.tanh_eq_sinh_div_cosh]
  field_simp
  ring

/-- With the Einstein relations inserted, the ambipolar diffusion constant, the mean of the two diffusion constants each weighted by the other carrier's mobility, equals 2·vt·un·up/(un + up). -/
theorem ambipolar_diffusion_constant_from_einstein_relations (un up vt : ℝ) (hun : 0 < un) (hup : 0 < up) (hvt : 0 < vt) :
    (un * (vt * up) + up * (vt * un)) / (un + up) = 2 * vt * un * up / (un + up) := by
  ring

end ElectronLeakageProfileAndAmbipolarDiffusion
